import Mathlib

/-!
# Chiral phonon splitting in a two-sublattice antiferromagnet in an axial field

An undamped phonon doublet u (mass Mx, bare frequency wb, charge Q) couples to two antiparallel massless spins (each with angular momentum Jx; unit vectors n₁, n₂; small transverse parts s₁, s₂) in a field B along their axis z. The model energy is

½Mx·wb²|u|² + gam·u·(s₁+s₂) + ke·n₁·n₂ − ½ka(n₁z²+n₂z²) + Jx·wl(n₁z+n₂z),

with Larmor frequency wl. The Lorentz force enters through wcx=QB/Mx. The zero-field magnon frequency is wmx, with wm2=wmx²=ka(ka+2ke)/Jx². Lsym and lam both denote 2gam²·ka/(Mx·Jx²). Modes have signed frequency nu=σω (σ=+1 counterclockwise, σ=−1 clockwise). Taken as given are the mode equation with spins eliminated,

F(nu) = wb²−wcx·nu−nu²−Lsym/(wm2−(nu−wl)²) = 0,

and the phonon frequency shifts to first order in wcx and lam,

δ(σ) = −σ·wcx/2−lam/(2wb(wmx²−(σ·wb−wl)²)).

Del7 is the splitting ω₊−ω₋ for adiabatically following spins; Del8 is the first-order splitting including spin dynamics.
-/

open Real

namespace ChiralPhononSplittingInATwo

/-- The derivative of the mode function F with respect to the signed frequency nu, at nu = 0, equals the adiabatic splitting Del7 = −wcx + 2·Lsym·wl/(wm2 − wl²)². -/
theorem mode_function_slope_at_zero_eq_adiabatic_splitting (Mx Jx gam wb ka ke wl wcx Lsym wm2 Del7 : ℝ) (hMx : 0 < Mx) (hJx : 0 < Jx)
    (hgam : 0 < gam) (hwb : 0 < wb) (hka : 0 < ka) (hke : 0 < ke) (hwl : 0 < wl)
    (hwcx : 0 < wcx) (hne : (wm2 - wl ^ 2) ^ 2 ≠ 0)
    (hne1 : ka * (ka + 2 * ke) / Jx ^ 2 - (0 - wl) ^ 2 ≠ 0)
    (eLsym : Lsym = 2 * gam ^ 2 * ka / (Mx * Jx ^ 2))
    (ewm2 : wm2 = ka * (ka + 2 * ke) / Jx ^ 2)
    (eDel7 : Del7 = (-wcx) + 2 * Lsym * wl / (wm2 - wl ^ 2) ^ 2) :
    deriv (fun nu ↦ wb ^ 2 - wcx * nu - nu ^ 2 - 2 * gam ^ 2 * ka / (Mx * Jx ^ 2) / (ka * (ka + 2 * ke) / Jx ^ 2 - (nu - wl) ^ 2)) 0 = Del7 := by
  subst eDel7 ewm2 eLsym
  have hder : HasDerivAt (fun nu ↦ wb ^ 2 - wcx * nu - nu ^ 2 - 2 * gam ^ 2 * ka / (Mx * Jx ^ 2) / (ka * (ka + 2 * ke) / Jx ^ 2 - (nu - wl) ^ 2)) _ 0 :=
    ((((hasDerivAt_id' _).const_mul wcx).const_sub (wb ^ 2)).fun_sub ((hasDerivAt_id' _).fun_pow 2)).fun_sub ((hasDerivAt_const _ (2 * gam ^ 2 * ka / (Mx * Jx ^ 2))).fun_div ((((hasDerivAt_id' _).sub_const wl).fun_pow 2).const_sub (ka * (ka + 2 * ke) / Jx ^ 2)) (by positivity))
  rw [hder.deriv]
  ring

/-- Off resonance with the magnons, the difference δ(+1) − δ(−1) of the first-order shifts of the counterclockwise and clockwise phonons equals Del8 = −wcx + 2·lam·wl/((wmx² − (wb − wl)²)(wmx² − (wb + wl)²)). -/
theorem first_order_shift_difference_eq_dynamical_splitting (wb wl wcx lam wmx Del8 : ℝ) (hwb : 0 < wb) (hwl : 0 < wl) (hwcx : 0 < wcx)
    (hlam : 0 < lam) (hwmx : 0 < wmx)
    (hne : (wmx ^ 2 - (wb - wl) ^ 2) * (wmx ^ 2 - (wb + wl) ^ 2) ≠ 0)
    (hne1 : 2 * wb * (wmx ^ 2 - (wb - wl) ^ 2) ≠ 0)
    (hne2 : 2 * wb * (wmx ^ 2 - ((-wb) - wl) ^ 2) ≠ 0)
    (eDel8 : Del8 = (-wcx) + 2 * lam * wl / ((wmx ^ 2 - (wb - wl) ^ 2) * (wmx ^ 2 - (wb + wl) ^ 2))) :
    (-wcx) / 2 - lam / (2 * wb * (wmx ^ 2 - (wb - wl) ^ 2)) - (wcx / 2 - lam / (2 * wb * (wmx ^ 2 - ((-wb) - wl) ^ 2))) = Del8 := by
  subst eDel8
  grind

/-- With the bare phonon frequency set to zero, the expression for the dynamical splitting equals the adiabatic splitting −wcx + 2·lam·wl/(wmx² − wl²)². -/
theorem dynamical_splitting_at_zero_phonon_frequency_eq_adiabatic (wl wcx lam wmx : ℝ) (hwl : 0 < wl) (hwcx : 0 < wcx) (hlam : 0 < lam) (hwmx : 0 < wmx)
    (hne : (wmx ^ 2 - (0 - wl) ^ 2) * (wmx ^ 2 - (0 + wl) ^ 2) ≠ 0)
    (hne1 : (wmx ^ 2 - wl ^ 2) ^ 2 ≠ 0) :
    (-wcx) + 2 * lam * wl / ((wmx ^ 2 - (0 - wl) ^ 2) * (wmx ^ 2 - (0 + wl) ^ 2)) = (-wcx) + 2 * lam * wl / (wmx ^ 2 - wl ^ 2) ^ 2 := by
  ring

end ChiralPhononSplittingInATwo
